import Mathlib

/-!
# Deacon equilibrium of HCl with steam in the feed

An ideal-gas feed with mole fractions x of HCl, w of steam and y = 1 − x − w of oxygen equilibrates at fixed temperature and total pressure P through 4 HCl + O₂ ⇌ 2 H₂O + 2 Cl₂. Pressures are in units of 1 atm. At equilibrium the quotient Q = p(H₂O)² p(Cl₂)² / (p(HCl)⁴ p(O₂)) equals K.

The converted fraction of HCl is a, and Nm is the total amount per mole of feed. Qfull is Q with the exact partial pressures. Qdil is Q in the dilute limit x ≪ y, where Nm is replaced by 1 and p(O₂) by Py.

With r = w/x and s = 2(KPy)^(1/4), the dilute equilibrium condition is a(a + 2r)/(1 − a)² = s². A dry feed (r = 0) has conversion s/(1 + s), and ahalf is half of this value.
-/

open Real

namespace DeaconEquilibriumOfHclWithSteam

/-- At conversion a, the amounts of HCl, O₂, H₂O and Cl₂ per mole of feed add up to 1 − xa/4. -/
theorem total_amount_per_mole_of_feed (a x w : ℝ) (ha : 0 < a) (hx : 0 < x) (hw : 0 < w) :
    x * (1 - a) + (1 - x - w - x * a / 4) + (w + x * a / 2) + x * a / 2 = 1 - x * a / 4 := by
  ring

/-- With the exact partial pressures, including the steam fed, the reaction quotient equals a²(a + 2w/x)²/(16(1 − a)⁴) times (1 − xa/4)/(P(y − xa/4)). -/
theorem reaction_quotient_with_steam (a x w y P Nm Qfull : ℝ) (ha : 0 < a) (hx : 0 < x) (hw : 0 < w) (hy : 0 < y) (hP : 0 < P)
    (hne : (P * x * (1 - a) / Nm) ^ 4 * (P * (y - x * a / 4) / Nm) ≠ 0) (hne1 : Nm ≠ 0)
    (hne2 : P * (y - x * a / 4) ≠ 0) (hne3 : 16 * (1 - a) ^ 4 ≠ 0) (eNm : Nm = 1 - x * a / 4)
    (eQfull : Qfull = (P * (w + x * a / 2) / Nm) ^ 2 * (P * x * a / 2 / Nm) ^ 2 / ((P * x * (1 - a) / Nm) ^ 4 * (P * (y - x * a / 4) / Nm))) :
    Qfull = a ^ 2 * (a + 2 * w / x) ^ 2 / (16 * (1 - a) ^ 4) * (1 - x * a / 4) / (P * (y - x * a / 4)) := by
  subst eQfull eNm
  field_simp
  ring

/-- With the dilute-limit partial pressures, 16Py times the reaction quotient is the square of a(a + 2w/x)/(1 − a)². -/
theorem dilute_reaction_quotient_with_steam (a x w y P Qdil : ℝ) (ha : 0 < a) (hx : 0 < x) (hw : 0 < w) (hy : 0 < y) (hP : 0 < P)
    (hne : (P * x * (1 - a)) ^ 4 * (P * y) ≠ 0) (hne1 : (1 - a) ^ 2 ≠ 0)
    (eQdil : Qdil = (P * (w + x * a / 2)) ^ 2 * (P * x * a / 2) ^ 2 / ((P * x * (1 - a)) ^ 4 * (P * y))) :
    16 * P * y * Qdil = (a * (a + 2 * w / x) / (1 - a) ^ 2) ^ 2 := by
  subst eQdil
  field_simp
  ring

/-- For a dry feed with the dilute-limit partial pressures, the oxygen pressure Py times the reaction quotient equals (a/(2(1 − a)))⁴, which does not contain the HCl fraction x. -/
theorem dilute_reaction_quotient_dry_feed (a x y P : ℝ) (ha : 0 < a) (hx : 0 < x) (hy : 0 < y) (hP : 0 < P)
    (hne : (P * x * (1 - a)) ^ 4 * (P * y) ≠ 0) (hne1 : 2 * (1 - a) ≠ 0) :
    P * y * ((P * (0 + x * a / 2)) ^ 2 * (P * x * a / 2) ^ 2 / ((P * x * (1 - a)) ^ 4 * (P * y))) = (a / (2 * (1 - a))) ^ 4 := by
  field_simp
  ring

/-- At fixed r, the derivative of a(a + 2r)/(1 − a)² with respect to the conversion a is 2(a + r + ra)/(1 − a)³. -/
theorem derivative_of_dilute_equilibrium_left_side (a r : ℝ) (ha : 0 < a) (hr : 0 < r) (hne : (1 - a) ^ 2 ≠ 0) (hne1 : (1 - a) ^ 3 ≠ 0) :
    deriv (fun a ↦ a * (a + 2 * r) / (1 - a) ^ 2) a = 2 * (a + r + r * a) / (1 - a) ^ 3 := by
  have hder : HasDerivAt (fun a ↦ a * (a + 2 * r) / (1 - a) ^ 2) _ a :=
    ((hasDerivAt_id' _).fun_mul ((hasDerivAt_id' _).add_const (2 * r))).fun_div (((hasDerivAt_id' _).const_sub 1).fun_pow 2) hne
  rw [hder.deriv]
  grind

/-- With the denominator cleared, the difference between the two sides of the dilute equilibrium condition is the quadratic (1 − s²)a² + 2(r + s²)a − s². -/
theorem dilute_equilibrium_as_quadratic_in_conversion (a s r : ℝ) (ha : 0 < a) (hs : 0 < s) (hr : 0 < r) :
    a * (a + 2 * r) - s ^ 2 * (1 - a) ^ 2 = (1 - s ^ 2) * a ^ 2 + 2 * (r + s ^ 2) * a - s ^ 2 := by
  ring

/-- At the steam-to-HCl ratio r = s(s + 3)/4, half the dry-feed conversion, s/(2(1 + s)), satisfies the dilute equilibrium condition. -/
theorem steam_ratio_for_half_dry_conversion (s ahalf : ℝ) (hs : 0 < s) (hne : (1 - ahalf) ^ 2 ≠ 0)
    (eahalf : ahalf = s / (2 * (1 + s))) :
    ahalf * (ahalf + 2 * s * (s + 3) / 4) / (1 - ahalf) ^ 2 = s ^ 2 := by
  subst eahalf
  grind

end DeaconEquilibriumOfHclWithSteam
